import Mathlib

/-!
# Conductivity of a liquid metal and a Fourier integrand for its ions

In a liquid metal, free electrons of mass mass and charge −ee fill all states up to the Fermi wavenumber k. They scatter elastically from static ions of number density ni, which is treated in the Born approximation with a relaxation time. hb is the reduced Planck constant. G is the mean of S|v|² over x from 0 to 1 with weight 4x³, where x is the transferred wavenumber divided by 2k, S is the static structure factor of the ions, and v is ni times the Fourier transform of the screened potential energy of an electron at one ion.

The Fourier transform of an ion's bare Coulomb tail leads to an integral over the distance w from the ion. There K is the transferred wavenumber, and mu is the decay constant of the factor exp(−mu·w) that makes the integral converge.
-/

open Real

namespace ConductivityOfALiquidMetalAnd

/-- Dividing ee²k³/(3π²·mass) by the golden-rule scattering rate, weighted by the loss of forward momentum, gives the conductivity ee²·hb³·ni·k²/(3π·mass²·G). -/
theorem conductivity_from_golden_rule_scattering_rate (k G hb ee mass ni : ℝ) (hk : 0 < k) (hG : 0 < G) (hhb : 0 < hb) (hee : 0 < ee)
    (hmass : 0 < mass) (hni : 0 < ni) :
    ee ^ 2 * k ^ 3 / (3 * π ^ 2 * mass) / (2 * π / hb * G / ni * mass * k / (2 * π ^ 2 * hb ^ 2)) = ee ^ 2 * hb ^ 3 * ni * k ^ 2 / (3 * π * mass ^ 2 * G) := by
  field_simp

/-- The derivative of −exp(−mu·w)·(mu·sin(K·w) + K·cos(K·w))/(K² + mu²) with respect to the distance w is the damped sine exp(−mu·w)·sin(K·w). -/
theorem antiderivative_of_damped_sine (K w mu : ℝ) (hK : 0 < K) (hw : 0 < w) (hmu : 0 < mu) :
    deriv (fun w ↦ (-exp ((-mu) * w)) * (mu * sin (K * w) + K * cos (K * w)) / (K ^ 2 + mu ^ 2)) w = exp ((-mu) * w) * sin (K * w) := by
  have hder : HasDerivAt (fun w ↦ (-exp ((-mu) * w)) * (mu * sin (K * w) + K * cos (K * w)) / (K ^ 2 + mu ^ 2)) _ w :=
    (((hasDerivAt_id' _).const_mul (-mu)).exp.fun_neg.fun_mul ((((hasDerivAt_id' _).const_mul K).sin.const_mul mu).fun_add (((hasDerivAt_id' _).const_mul K).cos.const_mul K))).div_const (K ^ 2 + mu ^ 2)
  rw [hder.deriv]
  field_simp
  ring

end ConductivityOfALiquidMetalAnd
